import Mathlib

/-!
# Path weights and entropy production in overdamped Langevin dynamics

An overdamped Brownian particle with mobility mus is in a bath with thermal energy th = k_B·T; its diffusion constant is mus·th. In a time step ep, its displacement is Gaussian with mean mus·F·ep and variance 2·mus·th·ep, where F is the force at the step's start. At successive positions x, y, w the forces are Fa, Fb, Fc. The reversed process retraces these positions with the potential's time dependence reversed.

In the quench, a harmonic trap's stiffness jumps from ks to 2·ks at time 0, starting from equilibrium with variance th/ks. At time t the relaxation factor is ut = exp(−4·mus·ks·t), also written u, and the position variance is s2. Given the starting point x, the position y at time t is Gaussian with mean √u·x and variance th·(1 − u)/(2·ks). Heat is positive when given to the bath.
-/

open Real

namespace PathWeightsAndEntropyProductionIn

/-- For one step from x to y, the exponent of the forward Gaussian weight minus that of the reversed one equals the Stratonovich heat (Fa + Fb)·(y − x)/2 divided by th, plus mus·ep·(Fb² − Fa²)/(4·th). -/
theorem one_step_log_weight_ratio (x y Fa Fb mus th ep : ℝ) (hmus : 0 < mus) (hth : 0 < th) (hep : 0 < ep) :
    ((x - y - mus * Fb * ep) ^ 2 - (y - x - mus * Fa * ep) ^ 2) / (4 * mus * th * ep) = (Fa + Fb) * (y - x) / (2 * th) + mus * ep * (Fb ^ 2 - Fa ^ 2) / (4 * th) := by
  field_simp
  ring

/-- For the path x → y → w, the exponent of the forward weight minus that of the reversed one equals the summed Stratonovich heat of both steps divided by th, plus mus·ep·(Fc² − Fa²)/(4·th), a term that contains only the forces at the two ends. -/
theorem two_step_log_weight_ratio_telescopes (x y w Fa Fb Fc mus th ep : ℝ) (hmus : 0 < mus) (hth : 0 < th) (hep : 0 < ep) :
    ((x - y - mus * Fb * ep) ^ 2 + (y - w - mus * Fc * ep) ^ 2 - (y - x - mus * Fa * ep) ^ 2 - (w - y - mus * Fb * ep) ^ 2) / (4 * mus * th * ep) = ((Fa + Fb) * (y - x) / 2 + (Fb + Fc) * (w - y) / 2) / th + mus * ep * (Fc ^ 2 - Fa ^ 2) / (4 * th) := by
  field_simp
  ring

/-- After the quench, the decayed initial variance ut·th/ks and the variance th·(1 − ut)/(2·ks) due to the noise add up to s2 = th·(1 + ut)/(2·ks). -/
theorem quench_variance_contributions_sum (mus th ks t ut s2 : ℝ) (hmus : 0 < mus) (hth : 0 < th) (hks : 0 < ks) (ht : 0 < t)
    (eut : ut = exp ((-4) * mus * ks * t)) (es2 : s2 = th * (1 + ut) / (2 * ks)) :
    ut * th / ks + th * (1 - ut) / (2 * ks) = s2 := by
  subst es2 eut
  ring

/-- In units of k_B, the mean entropy changes of the bath and the particle after the quench are ks·(th/ks − s2)/th and ½·ln(s2·ks/th), with s2 = th·(1 + ut)/(2·ks). The derivative of their sum with respect to t is 2·mus·ks·ut²/(1 + ut). -/
theorem quench_entropy_production_rate (mus th ks t ut : ℝ) (hmus : 0 < mus) (hth : 0 < th) (hks : 0 < ks) (ht : 0 < t)
    (eut : ut = exp ((-4) * mus * ks * t)) :
    deriv (fun t ↦ ks * (th / ks - th * (1 + exp ((-4) * mus * ks * t)) / (2 * ks)) / th + log (th * (1 + exp ((-4) * mus * ks * t)) / (2 * ks) * ks / th) / 2) t = 2 * mus * ks * ut ^ 2 / (1 + ut) := by
  subst eut
  have hder : HasDerivAt (fun t ↦ ks * (th / ks - th * (1 + exp ((-4) * mus * ks * t)) / (2 * ks)) / th + log (th * (1 + exp ((-4) * mus * ks * t)) / (2 * ks) * ks / th) / 2) _ t :=
    ((((((((hasDerivAt_id' _).const_mul ((-4) * mus * ks)).exp.const_add 1).const_mul th).div_const (2 * ks)).const_sub (th / ks)).const_mul ks).div_const th).fun_add (((((((((hasDerivAt_id' _).const_mul ((-4) * mus * ks)).exp.const_add 1).const_mul th).div_const (2 * ks)).mul_const ks).div_const th).log (by positivity)).div_const 2)
  rw [hder.deriv]
  field_simp
  ring

/-- After the quench, the exponent of the Gaussian transition density from x to y minus that from y to x equals the released heat ks·(x² − y²) divided by th. -/
theorem quench_log_transition_ratio_eq_heat_over_thermal_energy (x y th ks u : ℝ) (hth : 0 < th) (hks : 0 < ks) (hu : 0 < u) (hne : th * (1 - u) ≠ 0) :
    ks * ((x - √u * y) ^ 2 - (y - √u * x) ^ 2) / (th * (1 - u)) = ks * (x ^ 2 - y ^ 2) / th := by
  grind

end PathWeightsAndEntropyProductionIn
